import Mathlib

/-!
# Silane depletion and gas composition in a stirred plasma reactor

A stirred plasma reactor is fed with silane, possibly diluted with hydrogen. The net reaction is SiH₄ → Si(film) + 2 H₂. The reactor is in steady state, the exhaust has the composition of the plasma, and SiH₄ and H₂ are the only gas species counted. The symbol c is the silane mole fraction of the feed (c = 1 for undiluted silane), D is the depletion, that is, the fraction of the fed silane molecules that is consumed, and x is the silane mole fraction in the plasma. Per fed molecule, c(1 − D) silane molecules and (1 − c) + 2cD hydrogen molecules leave. Solving this balance for the depletion gives D = (c − x)/(c(1 + x)).
-/

open Real

namespace SilaneDepletionAndGasCompositionIn

/-- The silane outflow divided by the total outflow of silane and hydrogen, which is the silane mole fraction in the plasma, equals c(1 − D)/(1 + cD). -/
theorem silane_mole_fraction_from_depletion (c D : ℝ) (hc : 0 < c) (hD : 0 < D) (hne : c * (1 - D) + (1 - c) + 2 * c * D ≠ 0) :
    c * (1 - D) / (c * (1 - D) + (1 - c) + 2 * c * D) = c * (1 - D) / (1 + c * D) := by
  ring

/-- At fixed feed fraction c, the derivative of the depletion (c − x)/(c(1 + x)) with respect to the silane mole fraction x is −(1 + c)/(c(1 + x)²). -/
theorem deriv_depletion_wrt_silane_fraction (c x : ℝ) (hc : 0 < c) (hx : 0 < x) :
    deriv (fun x ↦ (c - x) / (c * (1 + x))) x = (-(1 + c)) / (c * (1 + x) ^ 2) := by
  have hder : HasDerivAt (fun x ↦ (c - x) / (c * (1 + x))) _ x :=
    ((hasDerivAt_id' _).const_sub c).fun_div (((hasDerivAt_id' _).const_add 1).const_mul c) (by positivity)
  rw [hder.deriv]
  field_simp
  ring

/-- With x = c(1 − D)/(1 + cD), the relative drop 1 − x/c of the silane mole fraction from feed to plasma equals D(1 + x). -/
theorem relative_drop_of_silane_fraction (c D : ℝ) (hc : 0 < c) (hD : 0 < D) :
    1 - (1 - D) / (1 + c * D) = D * (1 + c * (1 - D) / (1 + c * D)) := by
  field_simp
  ring

/-- For an undiluted silane feed, where x = (1 − D)/(1 + D), and for D ≠ 1, the hydrogen-to-silane ratio (1 − x)/x in the plasma equals 2D/(1 − D). -/
theorem hydrogen_to_silane_ratio_for_undiluted_feed (D : ℝ) (hD : 0 < D) (hne : (1 - D) / (1 + D) ≠ 0) (hne1 : 1 - D ≠ 0) :
    (1 - (1 - D) / (1 + D)) / ((1 - D) / (1 + D)) = 2 * D / (1 - D) := by
  field_simp
  ring

end SilaneDepletionAndGasCompositionIn
